import Mathlib

/-!
# Trap filling and drift mobility in a transistor channel

The electron channel of a field-effect transistor exchanges electrons with traps, and its drift mobility depends on the density of free electrons.

In the first theorem, x is the free electron density per area and Nt the density of traps, all at one level. With t trapped electrons per area, the net capture rate (capture minus emission) is taken as cc·x·(Nt − t) − cc·n1·t, where cc is the capture coefficient and n1 the free density at which half the traps are filled in the steady state. teq is the steady-state trapped density.

In the second theorem, x is the free electron density divided by a fixed reference density. The drift mobility mm is assumed to follow 1/mm = 1/(m1·x) + x/m2, with constant mobility parameters m1 and m2.
-/

open Real

namespace TrapFillingAndDriftMobilityIn

/-- The derivative of the steady-state trapped density with respect to the free density equals a ratio of two rates. The numerator is the increase of net capture per added free electron, and the denominator is its decrease per added trapped electron. -/
theorem trapped_density_slope_eq_rate_ratio (x Nt n1 cc teq : ℝ) (hx : 0 < x) (hNt : 0 < Nt) (hn1 : 0 < n1) (hcc : 0 < cc)
    (eteq : teq = Nt * x / (x + n1)) :
    deriv (fun x ↦ Nt * x / (x + n1)) x = cc * (Nt - teq) / (cc * x + cc * n1) := by
  subst eteq
  have hder : HasDerivAt (fun x ↦ Nt * x / (x + n1)) _ x :=
    ((hasDerivAt_id' _).const_mul Nt).fun_div ((hasDerivAt_id' _).add_const n1) (by positivity)
  rw [hder.deriv]
  field_simp

/-- For the assumed mobility law, the drift mobility plus x times its derivative with respect to x equals twice the square of the mobility divided by m1·x. -/
theorem mobility_add_density_mul_slope (x m1 m2 mm : ℝ) (hx : 0 < x) (hm1 : 0 < m1) (hm2 : 0 < m2)
    (emm : mm = 1 / (1 / (m1 * x) + x / m2)) :
    mm + x * deriv (fun x ↦ 1 / (1 / (m1 * x) + x / m2)) x = 2 * mm ^ 2 / (m1 * x) := by
  subst emm
  have hder : HasDerivAt (fun x ↦ 1 / (1 / (m1 * x) + x / m2)) _ x :=
    (hasDerivAt_const _ 1).fun_div (((hasDerivAt_const _ 1).fun_div ((hasDerivAt_id' _).const_mul m1) (by positivity)).fun_add ((hasDerivAt_id' _).div_const m2)) (by positivity)
  rw [hder.deriv]
  field_simp
  ring

end TrapFillingAndDriftMobilityIn
